import Mathlib

/-!
# Thermal bow of a wafer in its own heat flux, and edge cooling over a matched pocket

A free wafer with constant properties carries a uniform upward heat flux from an isothermal susceptor across a conducting gas gap. Slopes are small; lateral conduction is neglected. Coordinates x, y run from the centre along the wafer, z upward from the mid-plane. The vertical temperature gradient is −G; a is the expansion coefficient. The thermal strain −aGz is compared with the strain of the displacement u_x = −aGxz, u_y = −aGyz, u_z = aG(x² + y² − z²)/2.

The wafer has radius rad and conductivity ks; the gas has conductivity kk. A flux q produces curvature a·q/ks. The susceptor's bowl-shaped pocket matches the curvature at design flux Q; the actual flux is Q(1 + d). Centre minus edge temperature equals flux/kk times the curvature difference (wafer minus pocket) times rad²/2. All variables are taken positive.
-/

open Real

namespace ThermalBowOfAWaferIn

/-- The normal strain ∂u_x/∂x of the displacement u_x = −aGxz equals the thermal strain −aGz. -/
theorem normal_strain_xx_eq_thermal_strain (x z a G : ℝ) (hx : 0 < x) (hz : 0 < z) (ha : 0 < a) (hG : 0 < G) :
    deriv (fun x ↦ (-a) * G * x * z) x = (-a) * G * z := by
  have hder : HasDerivAt (fun x ↦ (-a) * G * x * z) _ x :=
    ((hasDerivAt_id' _).const_mul ((-a) * G)).mul_const z
  rw [hder.deriv]
  ring

/-- The normal strain ∂u_y/∂y of the displacement u_y = −aGyz equals the thermal strain −aGz. -/
theorem normal_strain_yy_eq_thermal_strain (y z a G : ℝ) (hy : 0 < y) (hz : 0 < z) (ha : 0 < a) (hG : 0 < G) :
    deriv (fun y ↦ (-a) * G * y * z) y = (-a) * G * z := by
  have hder : HasDerivAt (fun y ↦ (-a) * G * y * z) _ y :=
    ((hasDerivAt_id' _).const_mul ((-a) * G)).mul_const z
  rw [hder.deriv]
  ring

/-- The normal strain ∂u_z/∂z of the displacement u_z = aG(x² + y² − z²)/2 equals the thermal strain −aGz. -/
theorem normal_strain_zz_eq_thermal_strain (x y z a G : ℝ) (hx : 0 < x) (hy : 0 < y) (hz : 0 < z) (ha : 0 < a) (hG : 0 < G) :
    deriv (fun z ↦ a * G * (x ^ 2 + y ^ 2 - z ^ 2) / 2) z = (-a) * G * z := by
  have hder : HasDerivAt (fun z ↦ a * G * (x ^ 2 + y ^ 2 - z ^ 2) / 2) _ z :=
    ((((hasDerivAt_id' _).fun_pow 2).const_sub (x ^ 2 + y ^ 2)).const_mul (a * G)).div_const 2
  rw [hder.deriv]
  ring

/-- The xz shear strain of the displacement field vanishes: ∂u_x/∂z + ∂u_z/∂x = 0. -/
theorem shear_strain_xz_vanishes (x y z a G : ℝ) (hx : 0 < x) (hy : 0 < y) (hz : 0 < z) (ha : 0 < a) (hG : 0 < G) :
    deriv (fun z ↦ (-a) * G * x * z) z + deriv (fun x ↦ a * G * (x ^ 2 + y ^ 2 - z ^ 2) / 2) x = 0 := by
  have hder1 : HasDerivAt (fun z ↦ (-a) * G * x * z) _ z :=
    (hasDerivAt_id' _).const_mul ((-a) * G * x)
  have hder2 : HasDerivAt (fun x ↦ a * G * (x ^ 2 + y ^ 2 - z ^ 2) / 2) _ x :=
    (((((hasDerivAt_id' _).fun_pow 2).add_const (y ^ 2)).sub_const (z ^ 2)).const_mul (a * G)).div_const 2
  rw [hder1.deriv, hder2.deriv]
  ring

/-- The yz shear strain of the displacement field vanishes: ∂u_y/∂z + ∂u_z/∂y = 0. -/
theorem shear_strain_yz_vanishes (x y z a G : ℝ) (hx : 0 < x) (hy : 0 < y) (hz : 0 < z) (ha : 0 < a) (hG : 0 < G) :
    deriv (fun z ↦ (-a) * G * y * z) z + deriv (fun y ↦ a * G * (x ^ 2 + y ^ 2 - z ^ 2) / 2) y = 0 := by
  have hder1 : HasDerivAt (fun z ↦ (-a) * G * y * z) _ z :=
    (hasDerivAt_id' _).const_mul ((-a) * G * y)
  have hder2 : HasDerivAt (fun y ↦ a * G * (x ^ 2 + y ^ 2 - z ^ 2) / 2) _ y :=
    (((((hasDerivAt_id' _).fun_pow 2).const_add (x ^ 2)).sub_const (z ^ 2)).const_mul (a * G)).div_const 2
  rw [hder1.deriv, hder2.deriv]
  ring

/-- For a pocket matched to the flux Q and an actual flux Q(1 + d), the expression for the centre-to-edge temperature difference equals d(1 + d) times a·Q²·rad²/(2·ks·kk), the difference over a flat susceptor at the design flux. -/
theorem pocket_temperature_difference_above_design_flux (a Q ks kk rad d : ℝ) (ha : 0 < a) (hQ : 0 < Q) (hks : 0 < ks) (hkk : 0 < kk)
    (hrad : 0 < rad) (hd : 0 < d) :
    Q * (1 + d) / kk * (a * Q * (1 + d) / ks - a * Q / ks) * rad ^ 2 / 2 = a * Q ^ 2 * rad ^ 2 / (2 * ks * kk) * d * (1 + d) := by
  ring

end ThermalBowOfAWaferIn
